import Mathlib

/-!
# Interaction energy of the d⁵ sextet and the filled d shell in a five-channel model of Mn²⁺

A Mn²⁺ ion in an oxide is modelled by five identical channels, each with one d function, in restricted open-shell Hartree–Fock theory. Only the d functions interact. In the theorems, us is the Coulomb integral U within one d function and js is the exchange integral J_H between two different ones; both are assumed positive. The Coulomb integral between different d functions is U − 2J_H. An electron pair thus costs U in the same function, U − 2J_H in different functions with opposite spins, and U − 3J_H with equal spins.

Summing over channels gives the Coulomb coefficient V = U + 4(U − 2J_H) and the exchange coefficient W = U + 4J_H. With spin occupations d_α and d_β of each d function, the total interaction energy is 5[V(d_α + d_β)² − W(d_α² + d_β²)]/2. The theorems are algebraic identities comparing this expression with sums over electron pairs.
-/

open Real

namespace InteractionEnergyOfTheDSextet

/-- For the d⁵ sextet with d_α = 1 and d_β = 0, the energy of ten equal-spin pairs, 10(U − 3J_H), equals the five-channel interaction energy 5(V − W)/2. -/
theorem sextet_pair_sum_eq_channel_interaction_energy (us js : ℝ) (hus : 0 < us) (hjs : 0 < js) :
    10 * (us - 3 * js) = 5 * (us + 4 * (us - 2 * js) - (us + 4 * js)) / 2 := by
  ring

/-- For the filled d shell with d_α = d_β = 1, the sum of 5 pairs at U, 20 pairs at U − 2J_H and 20 pairs at U − 3J_H equals the five-channel interaction energy 5(2V − W). -/
theorem filled_shell_pair_sum_eq_channel_interaction_energy (us js : ℝ) (hus : 0 < us) (hjs : 0 < js) :
    5 * us + 20 * (us - 2 * js) + 20 * (us - 3 * js) = 5 * (2 * (us + 4 * (us - 2 * js)) - (us + 4 * js)) := by
  ring

end InteractionEnergyOfTheDSextet
